import Mathlib

/-!
# Coupled cluster amplitude iteration for two electrons in two orbitals

Two electrons occupy an even and an odd orbital; the singles amplitude is zero. The Hartree–Fock determinant is coupled to the doubly excited determinant by the exchange integral K > 0, and the latter's energy minus the former's is 2·De. The coupled cluster residual for the doubles amplitude t is K + 2·De·t − K·t². Each iteration subtracts from t the residual divided by d > 0, which is twice the orbital energy gap plus a non-negative shift. With W = √(De² + K²), the residual's upper root, the one of higher energy, is tup = (De + W)/K.

In the variable y = K·(tup − t)/(d + 2W), the update becomes the logistic map f(y) = r·y·(1 − y), with r = 1 + 2W/d. The symbol fy denotes f(y), the value after one step.
-/

open Real

namespace CoupledClusterAmplitudeIterationForTwo

/-- The derivative of the amplitude update with respect to t, taken at the upper root tup, equals 1 + 2W/d. -/
theorem update_derivative_at_upper_root (De K d W tup : ℝ) (hK : 0 < K) (hd : 0 < d) (eW : W = √(De ^ 2 + K ^ 2))
    (etup : tup = (De + W) / K) :
    deriv (fun t ↦ t - (K + 2 * De * t - K * t ^ 2) / d) tup = 1 + 2 * W / d := by
  subst etup eW
  have hder : HasDerivAt (fun t ↦ t - (K + 2 * De * t - K * t ^ 2) / d) _ ((De + √(De ^ 2 + K ^ 2)) / K) :=
    (hasDerivAt_id' _).fun_sub (((((hasDerivAt_id' _).const_mul (2 * De)).const_add K).fun_sub (((hasDerivAt_id' _).fun_pow 2).const_mul K)).div_const d)
  rw [hder.deriv]
  grind

/-- For the logistic form of the update, the change over two steps, f(f(y)) − y, equals the change over one step, f(y) − y, times the quadratic r²y² − r(r + 1)y + r + 1. -/
theorem logistic_double_step_factorisation (y r fy : ℝ) (hr : 0 < r) (efy : fy = r * y * (1 - y)) :
    r * fy * (1 - fy) - y = (fy - y) * (r ^ 2 * y ^ 2 - r * (r + 1) * y + r + 1) := by
  subst efy
  ring

end CoupledClusterAmplitudeIterationForTwo
